import Mathlib

/-!
# Charge-transfer band and open-circuit voltage of a donor–acceptor solar cell

In a donor–acceptor solar cell, an electron on the acceptor and a hole on the donor form a charge-transfer state. Its energy and that of the ground state are parabolas of equal curvature along a classical, scaled coordinate w, with minima at w = 1 and w = 0. C is the energy difference between the minima, L the reorganisation energy, en the photon energy and t the thermal energy (Boltzmann constant times temperature).

For the voltage, k0 is the Boltzmann constant and th the temperature. The elementary charge times the open-circuit voltage is taken as C + k0·th·log R, for a photocurrent far above the dark saturation current. R is the photocurrent density times the electroluminescence quantum efficiency, divided by the prefactor of exp(−C/(k0·th)) in the radiative saturation current density. It is assumed to be thermally activated, R = B·exp(−A/(k0·th)), with activation energy A and constant B.
-/

open Real

namespace ChargeTransferBandAndOpenCircuit

/-- The energy gap between the charge-transfer state and the ground state at fixed coordinate w is C + L − 2Lw, which is linear in w. -/
theorem vertical_gap_linear_in_coordinate (C L w : ℝ) (hC : 0 < C) (hL : 0 < L) :
    C + L * (w - 1) ^ 2 - L * w ^ 2 = C + L - 2 * L * w := by
  ring

/-- The negated exponents of the absorption Gaussian, centred at C + L, and of the Boltzmann factor at the photon energy add up to those of a Gaussian of the same width centred at C − L and of a Boltzmann factor at the energy C. -/
theorem absorption_and_boltzmann_exponents_combine (C L t en : ℝ) (hC : 0 < C) (hL : 0 < L) (ht : 0 < t) (hen : 0 < en) :
    (C + L - en) ^ 2 / (4 * L * t) + en / t = (en - (C - L)) ^ 2 / (4 * L * t) + C / t := by
  field_simp
  ring

/-- The tangent to the curve of charge times open-circuit voltage against temperature, extrapolated to zero temperature, has the intercept C − A when R is thermally activated with energy A. -/
theorem voltage_tangent_intercept_with_activation (C A B k0 th : ℝ) (hC : 0 < C) (hA : 0 < A) (hB : 0 < B) (hk0 : 0 < k0) (hth : 0 < th) :
    C + k0 * th * log (B * exp ((-A) / (k0 * th))) - th * deriv (fun th ↦ C + k0 * th * log (B * exp ((-A) / (k0 * th)))) th = C - A := by
  have hder : HasDerivAt (fun th ↦ C + k0 * th * log (B * exp ((-A) / (k0 * th)))) _ th :=
    (((hasDerivAt_id' _).const_mul k0).fun_mul ((((hasDerivAt_const _ (-A)).fun_div ((hasDerivAt_id' _).const_mul k0) (by positivity)).exp.const_mul B).log (by positivity))).const_add C
  rw [hder.deriv]
  field_simp
  ring

end ChargeTransferBandAndOpenCircuit
